import Mathlib

/-!
# Singlet and triplet repulsion energies of two electrons on two sites

Exciting one of two electrons from a doubly occupied orbital φ_h to an empty orbital φ_l gives a singlet and a triplet with repulsion energies J_hl + K_hl and J_hl − K_hl. Here the algebra is checked on two sites a and b, with on-site repulsions Ua and Ub and intersite repulsion Vv, all positive. The orbitals have site amplitudes φ_h = (√qa, √qb) and φ_l = (√qb, −√qa), where qa = (1 + m0)/2 and qb = (1 − m0)/2. Thus m0, assumed positive, is the difference qa − qb of the site weights of φ_h. Jhls is the Coulomb integral J_hl = (φ_h²|φ_l²) and Khls is the exchange integral K_hl = (φ_hφ_l|φ_hφ_l), where (f|g) is the repulsion between charge distributions f and g. Their two-site expressions are taken as hypotheses.
-/

open Real

namespace SingletAndTripletRepulsionEnergiesOf

/-- The two-site expression for the repulsion energy of the singly excited singlet, 2·qa·qb·(Ua + Ub) + (qa − qb)²·Vv, equals the Coulomb integral plus the exchange integral. -/
theorem two_site_singlet_repulsion_eq_coulomb_plus_exchange (Ua Ub Vv m0 qa qb Jhls Khls : ℝ) (hUa : 0 < Ua) (hUb : 0 < Ub) (hVv : 0 < Vv)
    (hm0 : 0 < m0) (eqa : qa = (1 + m0) / 2) (eqb : qb = (1 - m0) / 2)
    (eJhls : Jhls = qa * qb * (Ua + Ub) + (qa ^ 2 + qb ^ 2) * Vv)
    (eKhls : Khls = qa * qb * (Ua + Ub - 2 * Vv)) :
    2 * qa * qb * (Ua + Ub) + (qa - qb) ^ 2 * Vv = Jhls + Khls := by
  subst eKhls eJhls eqb eqa
  ring

/-- The intersite repulsion Vv, which is the repulsion energy of the triplet on two sites, equals the Coulomb integral minus the exchange integral. -/
theorem two_site_triplet_repulsion_eq_coulomb_minus_exchange (Ua Ub Vv m0 qa qb Jhls Khls : ℝ) (hUa : 0 < Ua) (hUb : 0 < Ub) (hVv : 0 < Vv)
    (hm0 : 0 < m0) (eqa : qa = (1 + m0) / 2) (eqb : qb = (1 - m0) / 2)
    (eJhls : Jhls = qa * qb * (Ua + Ub) + (qa ^ 2 + qb ^ 2) * Vv)
    (eKhls : Khls = qa * qb * (Ua + Ub - 2 * Vv)) :
    Vv = Jhls - Khls := by
  subst eKhls eJhls eqb eqa
  ring

end SingletAndTripletRepulsionEnergiesOf
